import Mathlib

/-!
# Boundary conditions for the electron densities in a five-channel AlGaN/GaN diode

Five identical AlGaN/GaN periods lie in equilibrium between an anode and a field-free buffer. Each has an AlGaN barrier (thickness b, permittivity ε_b, ionised donor sheet density N_D), a GaN layer (thickness d, permittivity ε_c) and an occupied single-subband electron channel with density of states D. Holes are absent; q is the elementary charge.

Channel j, counted from the anode, has sheet density N_D + δ_j, where δ_j = Ax·rx^(j−1) + Bx·rx^(5−j). Ax and Bx are the amplitudes of the terms decaying from the anode and buffer ends. The decay factor per period, rx, satisfies η = rx/(1−rx)², where η = 1/(q²D(d/ε_c + b/ε_b)) couples neighbouring channels. The anode coupling is e0x = ε_b/(q²bD).

Electrostatics fixes (1+η)δ₅ − ηδ₄ at the buffer end and (1+e0x+η)δ₁ − ηδ₂ at the anode end. The theorems rewrite these expressions algebraically in terms of the amplitudes.
-/

open Real

namespace BoundaryConditionsForTheElectronDensities

/-- For positive Ax, Bx and rx with rx ≠ 1, the buffer-end expression (1+η)δ₅ − ηδ₄, multiplied by 1 − rx, equals Bx − rx⁵·Ax. -/
theorem buffer_end_expression_in_amplitudes (Ax Bx rx : ℝ) (hAx : 0 < Ax) (hBx : 0 < Bx) (hrx : 0 < rx) (hne : (1 - rx) ^ 2 ≠ 0) :
    (1 - rx) * ((1 + rx / (1 - rx) ^ 2) * (Ax * rx ^ 4 + Bx) - rx / (1 - rx) ^ 2 * (Ax * rx ^ 3 + Bx * rx)) = Bx - rx ^ 5 * Ax := by
  grind

/-- For positive Ax, Bx, e0x and rx with rx ≠ 1, the anode-end expression (1+e0x+η)δ₁ − ηδ₂, multiplied by 1 − rx, equals (1+u)·Ax + rx⁴·(u − rx)·Bx, where u = e0x·(1 − rx). -/
theorem anode_end_expression_in_amplitudes (Ax Bx e0x rx : ℝ) (hAx : 0 < Ax) (hBx : 0 < Bx) (he0x : 0 < e0x) (hrx : 0 < rx)
    (hne : (1 - rx) ^ 2 ≠ 0) :
    (1 - rx) * ((1 + e0x + rx / (1 - rx) ^ 2) * (Ax + Bx * rx ^ 4) - rx / (1 - rx) ^ 2 * (Ax * rx + Bx * rx ^ 3)) = (1 + e0x * (1 - rx)) * Ax + rx ^ 4 * (e0x * (1 - rx) - rx) * Bx := by
  grind

end BoundaryConditionsForTheElectronDensities
